import Mathlib

/-!
# Gap-edge potential of a storage channel in triode operation

In a split-gate memory cell, electrons cross a gap from the select channel into the n-type storage channel under the floating gate and leave through the source line. The storage channel follows the gradual-channel model with drift alone, constant mobility and constant threshold voltage. Potentials refer to the grounded body. U is the floating-gate voltage minus the threshold voltage, Vd the source-line potential, and s the magnitude of the steady current. k is the transconductance parameter: mobility times gate capacitance per area times channel width divided by channel length. In triode operation, Vd < U, the potential of the channel edge at the gap is U - √((U - Vd)² + 2s/k). The square root is the overdrive at that edge.
-/

open Real

namespace GapEdgePotentialOfAStorage

/-- The derivative of the triode expression for the gap-edge potential with respect to the source-line potential, at fixed U and current, is U - Vd divided by the overdrive at the gap edge. -/
theorem deriv_gap_edge_potential_wrt_source_line_potential (U Vd k s : ℝ) (hU : 0 < U) (hVd : 0 < Vd) (hk : 0 < k) (hs : 0 < s)
    (hne : √((U - Vd) ^ 2 + 2 * s / k) ≠ 0) :
    deriv (fun Vd ↦ U - √((U - Vd) ^ 2 + 2 * s / k)) Vd = (U - Vd) / √((U - Vd) ^ 2 + 2 * s / k) := by
  have hder : HasDerivAt (fun Vd ↦ U - √((U - Vd) ^ 2 + 2 * s / k)) _ Vd :=
    (((((hasDerivAt_id' _).const_sub U).fun_pow 2).add_const (2 * s / k)).sqrt (by positivity)).const_sub U
  rw [hder.deriv]
  ring

/-- The derivative of the triode expression for the gap-edge potential with respect to the current, at fixed U and source-line potential, is -1 divided by the product of k and the overdrive at the gap edge. -/
theorem deriv_gap_edge_potential_wrt_current (U Vd k s : ℝ) (hU : 0 < U) (hVd : 0 < Vd) (hk : 0 < k) (hs : 0 < s)
    (hne : k * √((U - Vd) ^ 2 + 2 * s / k) ≠ 0) :
    deriv (fun s ↦ U - √((U - Vd) ^ 2 + 2 * s / k)) s = (-1) / (k * √((U - Vd) ^ 2 + 2 * s / k)) := by
  have hder : HasDerivAt (fun s ↦ U - √((U - Vd) ^ 2 + 2 * s / k)) _ s :=
    (((((hasDerivAt_id' _).const_mul 2).div_const k).const_add ((U - Vd) ^ 2)).sqrt (by positivity)).const_sub U
  rw [hder.deriv]
  ring

end GapEdgePotentialOfAStorage
